import Mathlib

/-!
# Mean life of laser modules from a life test stopped at a preset number of failures

N new laser modules run in step and fail independently, each with constant hazard 1/th0, so th0 is the mean life. Failed modules are not replaced, and the test stops at failure number rr, fixed beforehand. TT is the total age accumulated by all modules, failed and surviving: the sum of the failure ages plus (N − rr) times the last failure age. Up to a term independent of th0, the log-likelihood is −rr·log th0 − TT/th0. For a test stopped at the third failure, s1, s2 and s3 are the ordered failure ages, and the total age is s1 + s2 + s3 + (N − 3)·s3. A new module survives past a planned age mm with probability exp(−mm/th0). All quantities are treated as positive real numbers.
-/

open Real

namespace MeanLifeOfLaserModulesFrom

/-- The derivative of the log-likelihood with respect to the mean life th0 is (TT − rr·th0)/th0². -/
theorem log_likelihood_deriv_mean_life (th0 TT rr : ℝ) (hth0 : 0 < th0) (hTT : 0 < TT) (hrr : 0 < rr) :
    deriv (fun th0 ↦ (-rr) * log th0 - TT / th0) th0 = (TT - rr * th0) / th0 ^ 2 := by
  have hder : HasDerivAt (fun th0 ↦ (-rr) * log th0 - TT / th0) _ th0 :=
    (((hasDerivAt_id' _).log (by positivity)).const_mul (-rr)).fun_sub ((hasDerivAt_const _ TT).fun_div (hasDerivAt_id' _) (by positivity))
  rw [hder.deriv]
  field_simp
  ring

/-- For a test stopped at the third failure, the ages accumulated by the running modules up to the first failure and between successive failures add up to the total age s1 + s2 + s3 + (N − 3)·s3. -/
theorem ages_between_failures_sum_to_total_age_three_failures (N s1 s2 s3 : ℝ) (hN : 0 < N) (hs1 : 0 < s1) (hs2 : 0 < s2) (hs3 : 0 < s3) :
    N * s1 + (N - 1) * (s2 - s1) + (N - 2) * (s3 - s2) = s1 + s2 + s3 + (N - 3) * s3 := by
  ring

/-- For a test stopped at the third failure, the derivative of the total age with respect to the last failure age s3 is N − 3 + 1, the number of survivors plus one. -/
theorem total_age_deriv_last_failure_age_three_failures (N s1 s2 s3 : ℝ) (hN : 0 < N) (hs1 : 0 < s1) (hs2 : 0 < s2) (hs3 : 0 < s3) :
    deriv (fun s3 ↦ s1 + s2 + s3 + (N - 3) * s3) s3 = N - 3 + 1 := by
  have hder : HasDerivAt (fun s3 ↦ s1 + s2 + s3 + (N - 3) * s3) _ s3 :=
    ((hasDerivAt_id' _).const_add (s1 + s2)).fun_add ((hasDerivAt_id' _).const_mul (N - 3))
  rw [hder.deriv]
  ring

/-- The derivative of the probability of surviving past the planned age mm, with respect to the mean life th0, is (mm/th0²)·exp(−mm/th0). -/
theorem survival_probability_deriv_mean_life (th0 mm : ℝ) (hth0 : 0 < th0) (hmm : 0 < mm) :
    deriv (fun th0 ↦ exp ((-mm) / th0)) th0 = mm / th0 ^ 2 * exp ((-mm) / th0) := by
  have hder : HasDerivAt (fun th0 ↦ exp ((-mm) / th0)) _ th0 :=
    ((hasDerivAt_const _ (-mm)).fun_div (hasDerivAt_id' _) (by positivity)).exp
  rw [hder.deriv]
  ring

end MeanLifeOfLaserModulesFrom
